import Mathlib

/-!
# Gate-branch resistance and combined transit frequency of a saturated nMOS transistor

A saturated nMOS transistor is described by a gradual channel in strong inversion, with drift current, constant mobility μ, body factor 1 and zero inversion charge at the drain end. Its small-signal gate-source admittance is taken as jωC_gs(1 + jωt₂)/(1 + jωt₁), where ω is the angular signal frequency, C_gs the gate-source capacitance, and t₁ and t₂ are time constants. The symbol q0 is the channel transit frequency μV_ov/L², with V_ov the gate overdrive and L the channel length, and Ct is the total oxide capacitance of the channel. Two independent estimates of q0 are combined, one from the phase lag of the transadmittance and one from the transconductance divided by Ct; va and vb are their respective variances (squared standard errors).
-/

open Real

namespace GateBranchResistanceAndCombinedTransit

/-- For the time constants t₁ = 4/(15 q0) and t₂ = 2/(15 q0) and the gate-source capacitance C_gs = 2Ct/3, the gate-branch resistance (t₁ − t₂)/C_gs equals 1/(5 q0 Ct). -/
theorem gate_branch_resistance_eq (q0 Ct : ℝ) (hq0 : 0 < q0) (hCt : 0 < Ct) :
    (4 / (15 * q0) - 2 / (15 * q0)) / (2 * Ct / 3) = 1 / (5 * q0 * Ct) := by
  ring

/-- If the estimate with variance va has weight vb/(va + vb) and the other estimate has the remaining weight, the variance of the weighted mean, λ²va + (1 − λ)²vb with λ the first weight, equals va vb/(va + vb). -/
theorem variance_of_weighted_transit_frequency (va vb : ℝ) (hva : 0 < va) (hvb : 0 < vb) :
    (vb / (va + vb)) ^ 2 * va + (1 - vb / (va + vb)) ^ 2 * vb = va * vb / (va + vb) := by
  field_simp
  ring

end GateBranchResistanceAndCombinedTransit
